import Mathlib

/-!
# Cumulant identities for a weighted sum of three mean squares

A variance is estimated by a sum Q = c₁MS₁ + c₂MS₂ + c₃MS₃ of three independent mean squares with positive coefficients cᵢ. Mean square MSᵢ has the expectation θᵢ and nᵢ degrees of freedom, and nᵢMSᵢ/θᵢ follows a chi-square distribution with nᵢ degrees of freedom. In the theorems, n1, n2, n3 are these degrees of freedom, taken as positive real numbers, and w1, w2, w3 are the weights wᵢ = cᵢθᵢ/nᵢ. In these symbols, with sums over the three mean squares, Q has mean ∑ nᵢwᵢ, variance 2 ∑ nᵢwᵢ² and third cumulant 8 ∑ nᵢwᵢ³.
-/

open Real

namespace CumulantIdentitiesForAWeightedSum

/-- The total number of degrees of freedom times half the variance of Q, minus the squared mean of Q, equals a sum over the pairs of mean squares. Each pair contributes the product of its two degrees of freedom times the squared difference of its weights. -/
theorem total_df_mul_half_variance_sub_sq_mean_eq_pair_sum (w1 w2 w3 n1 n2 n3 : ℝ) (hw1 : 0 < w1) (hw2 : 0 < w2) (hw3 : 0 < w3) (hn1 : 0 < n1)
    (hn2 : 0 < n2) (hn3 : 0 < n3) :
    (n1 + n2 + n3) * (n1 * w1 ^ 2 + n2 * w2 ^ 2 + n3 * w3 ^ 2) - (n1 * w1 + n2 * w2 + n3 * w3) ^ 2 = n1 * n2 * (w1 - w2) ^ 2 + n1 * n3 * (w1 - w3) ^ 2 + n2 * n3 * (w2 - w3) ^ 2 := by
  ring

/-- The mean of Q times one eighth of its third cumulant, minus the square of half its variance, equals a sum over the pairs of mean squares. Each pair contributes the product of its two degrees of freedom and its two weights, times the squared difference of the weights. -/
theorem mean_mul_eighth_third_cumulant_sub_sq_half_variance_eq_pair_sum (w1 w2 w3 n1 n2 n3 : ℝ) (hw1 : 0 < w1) (hw2 : 0 < w2) (hw3 : 0 < w3) (hn1 : 0 < n1)
    (hn2 : 0 < n2) (hn3 : 0 < n3) :
    (n1 * w1 + n2 * w2 + n3 * w3) * (n1 * w1 ^ 3 + n2 * w2 ^ 3 + n3 * w3 ^ 3) - (n1 * w1 ^ 2 + n2 * w2 ^ 2 + n3 * w3 ^ 2) ^ 2 = n1 * n2 * w1 * w2 * (w1 - w2) ^ 2 + n1 * n3 * w1 * w3 * (w1 - w3) ^ 2 + n2 * n3 * w2 * w3 * (w2 - w3) ^ 2 := by
  ring

end CumulantIdentitiesForAWeightedSum
